import Mathlib

/-!
# Shot noise of a chaotic graphene cavity

A graphene cavity lies between two ballistic constrictions with n1 and n2 open channels per spin, both valleys counted; N = n1 + n2. Transport is elastic, without interactions and at zero temperature. The noise is described in two ways.

In the first, the N×N scattering matrix 𝒮 is uniformly distributed over the unitary group. The noise is proportional to the average of ∑ T(1 − T) over the transmission eigenvalues T. This is a sum of averages ⟨𝒮_ac 𝒮_bc* 𝒮_bd 𝒮_ad*⟩ with c ≠ d, equal to 1/(N(N+1)) for a = b and to −1/(N(N²−1)) for a ≠ b.

In the second, all states leaving the cavity at a given energy have the same mean occupation. The constrictions, with conductances g1 and g2, are independent noise sources with spectral densities proportional to g1 and g2. The cavity's occupation responds so that no charge accumulates at zero frequency.
-/

open Real

namespace ShotNoiseOfAChaoticGraphene

/-- The terms with equal and with different outgoing channels in the average of ∑ T(1 − T) add up to n1²n2²/(N(N²−1)), where N = n1 + n2. -/
theorem sum_of_equal_and_distinct_channel_noise_terms (n1 n2 : ℝ) (hn1 : 0 < n1) (hn2 : 0 < n2) (hne : (n1 + n2) * ((n1 + n2) ^ 2 - 1) ≠ 0) :
    n1 * n2 ^ 2 / ((n1 + n2) * (n1 + n2 + 1)) - n1 * n2 ^ 2 * (n2 - 1) / ((n1 + n2) * ((n1 + n2) ^ 2 - 1)) = n1 ^ 2 * n2 ^ 2 / ((n1 + n2) * ((n1 + n2) ^ 2 - 1)) := by
  grind

/-- Sources of strengths g1 and g2, weighted by the squares of their shares in the current fluctuation at constriction 1, add up to the series conductance g1g2/(g1 + g2). -/
theorem weighted_source_noise_eq_series_conductance (g1 g2 : ℝ) (hg1 : 0 < g1) (hg2 : 0 < g2) :
    (1 - g1 / (g1 + g2)) ^ 2 * g1 + (g1 / (g1 + g2)) ^ 2 * g2 = g1 * g2 / (g1 + g2) := by
  field_simp
  ring

end ShotNoiseOfAChaoticGraphene
